import Mathlib

/-!
# Composition transient of the altered layer in a sputtered binary target

Ions sputter a target of components A and B with bulk atomic fractions cA and cB, where r = cB/cA. A uniformly mixed surface layer of constant thickness L takes in bulk atoms only as its lower boundary advances. The atomic density N (atoms per volume) is constant and equal in layer and bulk. Implanted ions are not retained, and sputtered atoms do not return. An ion removes yA·x atoms of A and yB·(1 − x) of B at layer fraction x of A, with constant yA and yB.

The fluence f counts incident ions per area. The layer fraction of A is x0 initially, xA at f, and xinf in the steady state; xF is its value at f for a fresh target, which starts at cA. D = yA·cB + yB·cA, and P0 = N·L/D is the fluence constant. Total yields per ion are Y0 at bulk composition, Yinf in the steady state and YF at xF.
-/

open Real

namespace CompositionTransientOfTheAlteredLayer

/-- The exponential composition law with fluence constant P0 satisfies the balance of A atoms in the layer: the change per unit fluence equals the intake from the bulk minus the loss by sputtering. -/
theorem exponential_composition_satisfies_atom_balance (yA yB N L f r x0 cA cB D P0 xinf xA : ℝ) (hyA : 0 < yA) (hyB : 0 < yB) (hN : 0 < N)
    (hL : 0 < L) (hf : 0 < f) (hr : 0 < r) (hx0 : 0 < x0) (ecA : cA = 1 / (1 + r))
    (ecB : cB = r / (1 + r)) (eD : D = yA * cB + yB * cA) (eP0 : P0 = N * L / D)
    (exinf : xinf = cA * yB / D) (exA : xA = xinf + (x0 - xinf) * exp ((-f) / P0)) :
    N * L * deriv (fun f ↦ 1 / (1 + r) * yB / (yA * (r / (1 + r)) + yB * (1 / (1 + r))) + (x0 - 1 / (1 + r) * yB / (yA * (r / (1 + r)) + yB * (1 / (1 + r)))) * exp ((-f) / (N * L / (yA * (r / (1 + r)) + yB * (1 / (1 + r)))))) f = cA * (yA * xA + yB * (1 - xA)) - yA * xA := by
  subst exA exinf eP0 eD ecB ecA
  have hder : HasDerivAt (fun f ↦ 1 / (1 + r) * yB / (yA * (r / (1 + r)) + yB * (1 / (1 + r))) + (x0 - 1 / (1 + r) * yB / (yA * (r / (1 + r)) + yB * (1 / (1 + r)))) * exp ((-f) / (N * L / (yA * (r / (1 + r)) + yB * (1 / (1 + r)))))) _ f :=
    (((hasDerivAt_id' _).fun_neg.div_const (N * L / (yA * (r / (1 + r)) + yB * (1 / (1 + r))))).exp.const_mul (x0 - 1 / (1 + r) * yB / (yA * (r / (1 + r)) + yB * (1 / (1 + r))))).const_add (1 / (1 + r) * yB / (yA * (r / (1 + r)) + yB * (1 / (1 + r))))
  rw [hder.deriv]
  field_simp
  ring

/-- At zero fluence, the exponential composition law gives the initial layer fraction x0. -/
theorem composition_law_at_zero_fluence (yA yB N L r x0 : ℝ) (hyA : 0 < yA) (hyB : 0 < yB) (hN : 0 < N) (hL : 0 < L) (hr : 0 < r)
    (hx0 : 0 < x0) :
    1 / (1 + r) * yB / (yA * (r / (1 + r)) + yB * (1 / (1 + r))) + (x0 - 1 / (1 + r) * yB / (yA * (r / (1 + r)) + yB * (1 / (1 + r)))) * exp ((-0) / (N * L / (yA * (r / (1 + r)) + yB * (1 / (1 + r))))) = x0 := by
  norm_num

/-- At the steady-state layer composition, A and B atoms are sputtered in the ratio of their bulk fractions. -/
theorem steady_state_sputtered_ratio_eq_bulk_ratio (yA yB r cA cB D xinf : ℝ) (hyA : 0 < yA) (hyB : 0 < yB) (hr : 0 < r)
    (hne : yB * (1 - xinf) ≠ 0) (ecA : cA = 1 / (1 + r)) (ecB : cB = r / (1 + r))
    (eD : D = yA * cB + yB * cA) (exinf : xinf = cA * yB / D) :
    yA * xinf / (yB * (1 - xinf)) = cA / cB := by
  subst exinf eD ecB ecA
  field_simp
  ring

/-- The steady-state layer fraction of A differs from its bulk fraction by cA·cB·(yB − yA)/D. -/
theorem steady_state_composition_shift (yA yB r cA cB D xinf : ℝ) (hyA : 0 < yA) (hyB : 0 < yB) (hr : 0 < r)
    (ecA : cA = 1 / (1 + r)) (ecB : cB = r / (1 + r)) (eD : D = yA * cB + yB * cA)
    (exinf : xinf = cA * yB / D) :
    xinf - cA = cA * cB * (yB - yA) / D := by
  subst exinf eD ecB ecA
  field_simp
  ring

/-- The total yield at bulk composition exceeds the steady-state total yield by cA·cB·(yA − yB)²/D. -/
theorem total_yield_drop_from_bulk_to_steady_state (yA yB r cA cB D Y0 Yinf : ℝ) (hyA : 0 < yA) (hyB : 0 < yB) (hr : 0 < r)
    (ecA : cA = 1 / (1 + r)) (ecB : cB = r / (1 + r)) (eD : D = yA * cB + yB * cA)
    (eY0 : Y0 = yA * cA + yB * cB) (eYinf : Yinf = yA * yB / D) :
    Y0 - Yinf = cA * cB * (yA - yB) ^ 2 / D := by
  subst eYinf eY0 eD ecB ecA
  field_simp
  ring

/-- For a fresh target, the fluence derivative of the layer fraction of A, divided by the eroded depth per unit fluence YF/N, equals minus the departure from the steady state divided by the local decay length L·YF/D. -/
theorem fresh_target_relaxation_against_eroded_depth (yA yB N L f r cA cB D P0 xinf xF YF : ℝ) (hyA : 0 < yA) (hyB : 0 < yB) (hN : 0 < N)
    (hL : 0 < L) (hf : 0 < f) (hr : 0 < r) (hne : YF ≠ 0) (hne1 : L * YF / D ≠ 0)
    (ecA : cA = 1 / (1 + r)) (ecB : cB = r / (1 + r)) (eD : D = yA * cB + yB * cA)
    (eP0 : P0 = N * L / D) (exinf : xinf = cA * yB / D)
    (exF : xF = xinf + (cA - xinf) * exp ((-f) / P0)) (eYF : YF = yA * xF + yB * (1 - xF)) :
    deriv (fun f ↦ 1 / (1 + r) * yB / (yA * (r / (1 + r)) + yB * (1 / (1 + r))) + (1 / (1 + r) - 1 / (1 + r) * yB / (yA * (r / (1 + r)) + yB * (1 / (1 + r)))) * exp ((-f) / (N * L / (yA * (r / (1 + r)) + yB * (1 / (1 + r)))))) f * N / YF = (-(xF - xinf)) / (L * YF / D) := by
  subst eYF exF exinf eP0 eD ecB ecA
  have hder : HasDerivAt (fun f ↦ 1 / (1 + r) * yB / (yA * (r / (1 + r)) + yB * (1 / (1 + r))) + (1 / (1 + r) - 1 / (1 + r) * yB / (yA * (r / (1 + r)) + yB * (1 / (1 + r)))) * exp ((-f) / (N * L / (yA * (r / (1 + r)) + yB * (1 / (1 + r)))))) _ f :=
    (((hasDerivAt_id' _).fun_neg.div_const (N * L / (yA * (r / (1 + r)) + yB * (1 / (1 + r))))).exp.const_mul (1 / (1 + r) - 1 / (1 + r) * yB / (yA * (r / (1 + r)) + yB * (1 / (1 + r))))).const_add (1 / (1 + r) * yB / (yA * (r / (1 + r)) + yB * (1 / (1 + r))))
  rw [hder.deriv]
  field_simp
  ring

end CompositionTransientOfTheAlteredLayer
